import Mathlib

/-!
# Fluorine atom loss by wall and three-body recombination

Fluorine atoms, dilute in argon, flow through a straight round tube in steady state. They are lost singly at the wall and in pairs in the gas, by F + F + X → F₂ + X with any gas particle X. The atom density is uniform over each cross-section, axial diffusion is left out, and pressure, temperature and flow velocity are constant.

The loss of atoms per unit volume and time is kk·n + bb·n² at atom density n. Here kk is the wall-loss rate constant, and bb = 2·k₃·M is the pair-loss coefficient, with k₃ the rate coefficient counting reaction events and M the total number density. The atom density at the inlet is nn, t is the transit time from the inlet (distance divided by flow velocity), and nt is the atom density after the time t.
-/

open Real

namespace FluorineAtomLossByWallAnd

/-- The density formula for simultaneous wall and pair loss satisfies the rate equation dn/dt = −kk·n − bb·n² at any transit time t > 0. -/
theorem atom_density_satisfies_rate_equation (kk bb nn t nt : ℝ) (hkk : 0 < kk) (hbb : 0 < bb) (hnn : 0 < nn) (ht : 0 < t)
    (hne : 1 + bb * nn / kk * (1 - exp ((-kk) * t)) ≠ 0)
    (ent : nt = nn * exp ((-kk) * t) / (1 + bb * nn / kk * (1 - exp ((-kk) * t)))) :
    deriv (fun t ↦ nn * exp ((-kk) * t) / (1 + bb * nn / kk * (1 - exp ((-kk) * t)))) t = (-kk) * nt - bb * nt ^ 2 := by
  subst ent
  have hder : HasDerivAt (fun t ↦ nn * exp ((-kk) * t) / (1 + bb * nn / kk * (1 - exp ((-kk) * t)))) _ t :=
    (((hasDerivAt_id' _).const_mul (-kk)).exp.const_mul nn).fun_div (((((hasDerivAt_id' _).const_mul (-kk)).exp.const_sub 1).const_mul (bb * nn / kk)).const_add 1) hne
  rw [hder.deriv]
  field_simp

/-- At zero transit time, the density formula gives the inlet density nn. -/
theorem atom_density_at_zero_time_eq_inlet_density (kk bb nn : ℝ) (hkk : 0 < kk) (hbb : 0 < bb) (hnn : 0 < nn)
    (hne : 1 + bb * nn / kk * (1 - exp ((-kk) * 0)) ≠ 0) :
    nn * exp ((-kk) * 0) / (1 + bb * nn / kk * (1 - exp ((-kk) * 0))) = nn := by
  norm_num

end FluorineAtomLossByWallAnd
